import Mathlib

/-!
# Recombination of vacancies and self-interstitials in silicon

Self-interstitials and vacancies in silicon have uniform concentrations C_I and C_V at constant temperature. The only reactions are their recombination, with rate constant k > 0, and thermal pair creation. The net recombination rate per unit volume is k(C_I·C_V − q), where q > 0 is the product of the equilibrium concentrations. The difference d = C_I − C_V is conserved, so x = C_I obeys dx/dt = −k(x² − d·x − q), with t the time.

The stationary interstitial concentration is (d + S)/2, where S = √(d² + 4q) is the sum of the two stationary concentrations. The second theorem writes s for this sum and treats it as a positive parameter. The deviation u = x − (d + s)/2 obeys du/dt = −k·u·(u + s). Its initial value is u0, and usol is the closed-form expression for u at time t.
-/

open Real

namespace RecombinationOfVacanciesAndSelfInterstitials

/-- The derivative of the net recombination rate k(x² − d·x − q) with respect to the interstitial concentration x, taken at the stationary value (d + S)/2, equals k·S. This slope is the decay rate of small deviations. -/
theorem net_recombination_rate_slope_at_stationary_state (q k d S : ℝ) (hq : 0 < q) (hk : 0 < k) (eS : S = √(d ^ 2 + 4 * q)) :
    deriv (fun x ↦ k * (x ^ 2 - d * x - q)) ((d + S) / 2) = k * S := by
  subst eS
  have hder : HasDerivAt (fun x ↦ k * (x ^ 2 - d * x - q)) _ ((d + √(d ^ 2 + 4 * q)) / 2) :=
    ((((hasDerivAt_id' _).fun_pow 2).fun_sub ((hasDerivAt_id' _).const_mul d)).sub_const q).const_mul k
  rw [hder.deriv]
  ring

/-- For positive k, s, u0 and t, with the denominator assumed nonzero, the deviation u(t) = s·u0·exp(−k·s·t)/(s + u0·(1 − exp(−k·s·t))) satisfies the nonlinear rate equation du/dt = −k·u·(u + s). -/
theorem closed_form_deviation_satisfies_rate_equation (k t s u0 usol : ℝ) (hk : 0 < k) (ht : 0 < t) (hs : 0 < s) (hu0 : 0 < u0)
    (hne : s + u0 * (1 - exp ((-k) * s * t)) ≠ 0)
    (eusol : usol = s * u0 * exp ((-k) * s * t) / (s + u0 * (1 - exp ((-k) * s * t)))) :
    deriv (fun t ↦ s * u0 * exp ((-k) * s * t) / (s + u0 * (1 - exp ((-k) * s * t)))) t = (-k) * usol * (usol + s) := by
  subst eusol
  have hder : HasDerivAt (fun t ↦ s * u0 * exp ((-k) * s * t) / (s + u0 * (1 - exp ((-k) * s * t)))) _ t :=
    (((hasDerivAt_id' _).const_mul ((-k) * s)).exp.const_mul (s * u0)).fun_div (((((hasDerivAt_id' _).const_mul ((-k) * s)).exp.const_sub 1).const_mul u0).const_add s) hne
  rw [hder.deriv]
  grind

end RecombinationOfVacanciesAndSelfInterstitials
